import Mathlib

/-!
# Sputtering: collision angle, refraction at the surface barrier and energy spectrum

An ion sets off a linear cascade of classical elastic collisions between equal-mass atoms in an amorphous target, each struck atom being initially at rest. In one collision, w is the fraction of the incoming energy carried by one outgoing atom; the outgoing momenta are √w and √(1 − w) in units of the incoming momentum.

Atoms escape over a planar potential step of height U acting along the surface normal. An ejected atom has energy x outside and direction cosine cs to the outward normal. Inside, its energy is x + U and its direction cosine is √((x·cs² + U)/(x + U)). For an isotropic flux inside that falls as the inverse square of the energy (the limit of cascades started with energies far above U), the spectrum of ejected atoms is proportional to x/(x + U)³.
-/

open Real

namespace SputteringCollisionAngleRefractionAtThe

/-- For an outgoing atom with energy fraction w > 0, the law-of-cosines expression (1 + w − (1 − w))/(2√w) for its direction cosine to the incoming direction equals √w. -/
theorem direction_cosine_eq_sqrt_energy_fraction (w : ℝ) (hw : 0 < w) :
    (1 + w - (1 - w)) / (2 * √w) = √w := by
  field_simp
  rw [Real.sq_sqrt (by positivity)]
  ring

/-- For positive x, U and cs, the direction cosine inside the barrier times its derivative with respect to the outside cosine cs, at fixed outside energy x, equals x·cs/(x + U). -/
theorem inner_cosine_mul_deriv_wrt_outer_cosine (x U cs : ℝ) (hx : 0 < x) (hU : 0 < U) (hcs : 0 < cs) :
    √((x * cs ^ 2 + U) / (x + U)) * deriv (fun cs ↦ √((x * cs ^ 2 + U) / (x + U))) cs = x * cs / (x + U) := by
  have hder : HasDerivAt (fun cs ↦ √((x * cs ^ 2 + U) / (x + U))) _ cs :=
    (((((hasDerivAt_id' _).fun_pow 2).const_mul x).add_const U).div_const (x + U)).sqrt (by positivity)
  rw [hder.deriv]
  field_simp
  ring

/-- For positive x and U, the derivative of the spectrum's energy factor x/(x + U)³ with respect to the ejected atom's energy x is (U − 2x)/(x + U)⁴. -/
theorem deriv_of_ejected_energy_factor (x U : ℝ) (hx : 0 < x) (hU : 0 < U) :
    deriv (fun x ↦ x / (x + U) ^ 3) x = (U - 2 * x) / (x + U) ^ 4 := by
  have hder : HasDerivAt (fun x ↦ x / (x + U) ^ 3) _ x :=
    (hasDerivAt_id' _).fun_div (((hasDerivAt_id' _).add_const U).fun_pow 3) (by positivity)
  rw [hder.deriv]
  field_simp
  ring

end SputteringCollisionAngleRefractionAtThe
